# Propagators of two bounded self-adjoint Hamiltonians differ by at most |t| ‖H − K‖

A single level of energy $E$ acquires the phase $e^{-itE}$ in time $t$, with $\hbar=1$. If its energy is taken to be $E'$ instead, how wrong is the phase? Undo the evolution with $E$ after evolving with $E'$: the product $w(s)=e^{isE}e^{-isE'}$ starts at $1$ and moves on the unit circle with constant speed $|E-E'|$. Hence

$$|e^{-itE}-e^{-itE'}|=|w(t)-1|\le |t|\,|E-E'| .$$

The same argument works for Hamiltonians $H$ and $K$ that don't commute, provided the order of the factors is kept. It bounds the error in quantum dynamics when a bounded Hamiltonian is replaced by an approximate one.

Here $H$ and $K$ are elements of a unital C*-algebra `A`, for example Hermitian matrices with the operator norm. The theorems below don't cover unbounded Hamiltonians, such as that of a particle in continuous space. They apply once such a Hamiltonian has been replaced by a bounded one, for instance by its Hermitian matrix in a finite orthonormal basis; the error of that replacement is not estimated here.

```lean
import Mathlib

open Complex

namespace PropagatorPerturbation

noncomputable section

variable {A : Type*} [CStarAlgebra A]
```

The propagator is the norm-convergent exponential series $U_H(t)=e^{-itH}$. In the code, `I` is the imaginary unit.

```lean
/-- The propagator `exp(-itH)` generated by `H` over the time `t`, in units with `ħ = 1`. -/
def propagator (H : A) (t : ℝ) : A :=
  NormedSpace.exp ((-(I * (t : ℂ))) • H)
```

The product from the one-level case becomes $W(s)=e^{isH}e^{-isK}$. In textbook interaction-picture notation, `H` is the unperturbed Hamiltonian and `K` the full one.

```lean
/-- The interaction propagator `exp(isH) exp(-isK)`: forward evolution with `K`, then
backward evolution with `H`. -/
def interaction (H K : A) (s : ℝ) : A :=
  propagator H (-s) * propagator K s
```

For a Hamiltonian that is constant on each of $n$ successive steps, the evolution is $S_n^H=U_{H_{n-1}}(\tau_{n-1})\cdots U_{H_0}(\tau_0)$, with $S_0^H=1$. The durations $\tau_k$ are real and may be negative.

```lean
/-- Evolution through `n` successive steps, where step `k` lasts a time `τ k` and is
generated by `H k`; later steps stand on the left. -/
def stepEvolution (H : ℕ → A) (τ : ℕ → ℝ) : ℕ → A
  | 0 => 1
  | n + 1 => propagator (H n) (τ n) * stepEvolution H τ n
```

## The product moves with constant speed

If $H$ is self-adjoint, then $U=U_H(t)$ is unitary, and the C*-identity gives

$$\|Ux\|^2=\|x^*U^*Ux\|=\|x^*x\|=\|x\|^2,\qquad \|xU\|^2=\|xUU^*x^*\|=\|x\|^2 .$$

The proof writes $U$ as the exponential of $i$ times the self-adjoint element $-tH$, which Mathlib knows to be unitary.

```lean
/-- Multiplication by the propagator of a self-adjoint Hamiltonian, from the left or from
the right, preserves the norm. -/
theorem norm_propagator_mul {H : A} (hH : IsSelfAdjoint H) (t : ℝ) (x : A) :
    ‖propagator H t * x‖ = ‖x‖ ∧ ‖x * propagator H t‖ = ‖x‖ := by
  have ha : IsSelfAdjoint ((-t) • H) := (IsSelfAdjoint.all (-t)).smul hH
  have e : propagator H t = NormedSpace.exp (I • ((-t) • H)) := by
    unfold propagator
    rw [← Complex.coe_smul, smul_smul]
    congr 2
    push_cast
    ring
  -- the exponential of `i` times a self-adjoint element is unitary
  have hU : propagator H t ∈ unitary A := by
    rw [e]
    exact (selfAdjoint.expUnitary ⟨(-t) • H, ha⟩).2
  exact ⟨CStarRing.norm_mem_unitary_mul x hU, CStarRing.norm_mul_mem_unitary x hU⟩
```

Differentiating the series for $e^{tX}$ term by term gives $Xe^{tX}$. With $X=-iH$ this is the Schrödinger equation $U_H'(t)=-iHU_H(t)$, for which $H$ need not be self-adjoint.

```lean
/-- The propagator satisfies the Schrödinger equation `U'(t) = -i H U(t)`. -/
theorem hasDerivAt_propagator (H : A) (t : ℝ) :
    HasDerivAt (propagator H) (-(I • (H * propagator H t))) t := by
  have e : propagator H = fun u : ℝ => NormedSpace.exp (u • (-(I • H))) := by
    funext u
    unfold propagator
    rw [← Complex.coe_smul, smul_neg, smul_smul, ← neg_smul]
    congr 2
    ring
  have h : HasDerivAt (fun u : ℝ => NormedSpace.exp (u • (-(I • H))))
      (-(I • H) * NormedSpace.exp (t • (-(I • H)))) t := by
    apply hasDerivAt_exp_smul_const'
  rw [e]
  convert h using 1
  rw [neg_mul, smul_mul_assoc]
```

Since $H$ commutes with $e^{isH}$, the product rule yields

$$W'(s)=e^{isH}(iH)e^{-isK}+e^{isH}(-iK)e^{-isK}=i\,e^{isH}(H-K)e^{-isK}.$$

```lean
/-- The derivative of `exp(isH) exp(-isK)` in `s` is `i exp(isH) (H - K) exp(-isK)`. -/
theorem hasDerivAt_interaction (H K : A) (s : ℝ) :
    HasDerivAt (interaction H K)
      (I • (propagator H (-s) * (H - K) * propagator K s)) s := by
  have e : ∀ u : ℝ, propagator H (-u) = NormedSpace.exp (u • (I • H)) := by
    intro u
    unfold propagator
    rw [← Complex.coe_smul, smul_smul]
    congr 2
    push_cast
    ring
  have hA : HasDerivAt (fun u : ℝ => propagator H (-u))
      (propagator H (-s) * (I • H)) s := by
    simp only [e]
    apply hasDerivAt_exp_smul_const
  -- product rule, keeping the order of the factors
  have h : HasDerivAt (interaction H K) _ s := hA.fun_mul (hasDerivAt_propagator K s)
  refine h.congr_deriv ?_
  simp only [mul_smul_comm, smul_mul_assoc, mul_neg, mul_sub, sub_mul, smul_sub, mul_assoc]
  abel
```

For self-adjoint $H$ and $K$, the outer factors leave the norm unchanged, so $\|W'(s)\|=\|H-K\|$ for every $s$. As $W(0)=1$,

$$\|W(t)-1\|=\Big\|\int_0^t W'(s)\,ds\Big\|\le|t|\,\|H-K\| .$$

Lean uses the mean value inequality on the real line in place of the integral.

```lean
/-- For self-adjoint `H` and `K`, the interaction propagator departs from the identity by
at most `|t| ‖H - K‖`. -/
theorem norm_interaction_sub_one_le {H K : A} (hH : IsSelfAdjoint H)
    (hK : IsSelfAdjoint K) (t : ℝ) :
    ‖interaction H K t - 1‖ ≤ |t| * ‖H - K‖ := by
  have h0 : interaction H K 0 = 1 := by
    simp [interaction, propagator]
  -- the derivative has the constant norm `‖H - K‖`
  have hb : ∀ s ∈ (Set.univ : Set ℝ),
      ‖I • (propagator H (-s) * (H - K) * propagator K s)‖ ≤ ‖H - K‖ := by
    intro s _
    rw [norm_smul, Complex.norm_I, one_mul, (norm_propagator_mul hK s _).2,
      (norm_propagator_mul hH (-s) _).1]
  have h := Convex.norm_image_sub_le_of_norm_hasDerivWithin_le
    (fun s _ => (hasDerivAt_interaction H K s).hasDerivWithinAt) hb convex_univ
    (Set.mem_univ (0 : ℝ)) (Set.mem_univ t)
  rw [h0, sub_zero, Real.norm_eq_abs] at h
  linarith [mul_comm |t| ‖H - K‖]
```

## From the product to the propagators

Setting $K=H$ in the last bound gives $e^{itH}e^{-itH}=1$. Therefore

$$e^{itH}\big(e^{-itK}-e^{-itH}\big)=W(t)-1,$$

and the factor on the left doesn't change the norm. The theorem holds for every real `t`, with `hH` and `hK` stating that the two Hamiltonians are self-adjoint.

Self-adjointness of $K$ alone is not enough. In $\mathbb C$, take $H=i$, $K=0$ and $t=1$: the propagators are $e$ and $1$, and $e-1>1=|t|\,\|H-K\|$.

```lean
/-- For self-adjoint `H` and `K` in a unital C*-algebra and real `t`, the propagators
satisfy `‖exp(-itH) - exp(-itK)‖ ≤ |t| ‖H - K‖`. -/
theorem norm_propagator_sub_le {H K : A} (hH : IsSelfAdjoint H)
    (hK : IsSelfAdjoint K) (t : ℝ) :
    ‖propagator H t - propagator K t‖ ≤ |t| * ‖H - K‖ := by
  -- the previous bound with `K = H` shows that backward evolution undoes forward evolution
  have h1 : interaction H H t = 1 := by
    have h := norm_interaction_sub_one_le hH hH t
    rw [sub_self, norm_zero, mul_zero] at h
    exact sub_eq_zero.mp (norm_le_zero_iff.mp h)
  have h2 : propagator H (-t) * (propagator K t - propagator H t)
      = interaction H K t - 1 := by
    rw [← h1, mul_sub]
    rfl
  rw [norm_sub_rev, ← (norm_propagator_mul hH (-t) _).1, h2]
  exact norm_interaction_sub_one_le hH hK t
```

Suppose a simulation of a finite spin cluster drops one coupling $J\sigma^z_1\sigma^z_2$ with $|J|=10^{-3}$. Since $\|\sigma^z_1\sigma^z_2\|=1$, a normalised state propagated to $t=100$ is wrong by at most $0.1$ in norm, whatever the other terms are.

For an observable $a$ in the Heisenberg picture, exchange one propagator at a time:

$$\begin{aligned}&U_H(-t)\,a\,U_H(t)-U_K(-t)\,a\,U_K(t)\\&\quad=U_H(-t)\,a\,[U_H(t)-U_K(t)]+[U_H(-t)-U_K(-t)]\,a\,U_K(t).\end{aligned}$$

Each term is at most $|t|\,\|H-K\|\,\|a\|$, which accounts for the factor 2.

```lean
/-- For self-adjoint `H` and `K`, the Heisenberg-picture observables `exp(itH) a exp(-itH)`
and `exp(itK) a exp(-itK)` differ by at most `2 |t| ‖H - K‖ ‖a‖`. -/
theorem norm_heisenberg_sub_le {H K : A} (hH : IsSelfAdjoint H)
    (hK : IsSelfAdjoint K) (a : A) (t : ℝ) :
    ‖propagator H (-t) * a * propagator H t - propagator K (-t) * a * propagator K t‖
      ≤ 2 * |t| * ‖H - K‖ * ‖a‖ := by
  -- exchange one propagator at a time
  have e : propagator H (-t) * a * propagator H t - propagator K (-t) * a * propagator K t
      = propagator H (-t) * (a * (propagator H t - propagator K t))
        + (propagator H (-t) - propagator K (-t)) * a * propagator K t := by
    noncomm_ring
  have h1 := norm_propagator_sub_le hH hK t
  have h2 := norm_propagator_sub_le hH hK (-t)
  rw [abs_neg] at h2
  rw [e]
  refine (norm_add_le _ _).trans ?_
  rw [(norm_propagator_mul hH (-t) _).1, (norm_propagator_mul hK t _).2]
  have h3 := norm_mul_le a (propagator H t - propagator K t)
  have h4 := norm_mul_le (propagator H (-t) - propagator K (-t)) a
  have h5 := mul_le_mul_of_nonneg_left h1 (norm_nonneg a)
  have h6 := mul_le_mul_of_nonneg_right h2 (norm_nonneg a)
  linarith
```

## Errors add over successive steps

One more step splits the error into an inherited part and a new one:

$$S_{n+1}^H-S_{n+1}^K=U_{H_n}(\tau_n)\,(S_n^H-S_n^K)+\big(U_{H_n}(\tau_n)-U_{K_n}(\tau_n)\big)S_n^K .$$

The first term keeps the norm of the earlier error. In the second, `hiso` removes $S_n^K$, leaving at most $|\tau_n|\,\|H_n-K_n\|$. Induction gives the sum over $k=0,\dots,n-1$.

```lean
/-- For two sequences of self-adjoint Hamiltonians applied with the same step durations,
the error of the whole evolution is at most the sum of `|τ k| ‖H k - K k‖` over the steps. -/
theorem norm_stepEvolution_sub_le {H K : ℕ → A} (hH : ∀ k, IsSelfAdjoint (H k))
    (hK : ∀ k, IsSelfAdjoint (K k)) (τ : ℕ → ℝ) (n : ℕ) :
    ‖stepEvolution H τ n - stepEvolution K τ n‖
      ≤ ∑ k ∈ Finset.range n, |τ k| * ‖H k - K k‖ := by
  have hiso : ∀ (m : ℕ) (x : A), ‖x * stepEvolution K τ m‖ = ‖x‖ := by
    intro m
    induction m with
    | zero => intro x; simp [stepEvolution]
    | succ m ih =>
      intro x
      rw [stepEvolution, ← mul_assoc, ih, (norm_propagator_mul (hK m) _ x).2]
  induction n with
  | zero => simp [stepEvolution]
  | succ n ih =>
    -- split into the error made earlier and the error of the last step
    have e : stepEvolution H τ (n + 1) - stepEvolution K τ (n + 1)
        = propagator (H n) (τ n) * (stepEvolution H τ n - stepEvolution K τ n)
          + (propagator (H n) (τ n) - propagator (K n) (τ n)) * stepEvolution K τ n := by
      simp only [stepEvolution]
      noncomm_ring
    rw [e, Finset.sum_range_succ]
    refine (norm_add_le _ _).trans ?_
    rw [(norm_propagator_mul (hH n) _ _).1, hiso]
    exact add_le_add ih (norm_propagator_sub_le (hH n) (hK n) (τ n))
```

## No smaller constant works at short times

Let $D(t)=U_H(t)-U_K(t)$. Then $D(0)=0$ and $D'(0)=-i(H-K)$. If $\|D(t)\|\le C|t|$ whenever $|t|<\delta$, for some $\delta>0$, then

$$\|H-K\|=\lim_{t\to0}\frac{\|D(t)\|}{|t|}\le C .$$

So for each pair $H,K$ the constant $\|H-K\|$ is the best possible in a linear bound near $t=0$. This direction doesn't use self-adjointness.

```lean
/-- If two propagators differ by at most `C |t|` for all times `|t| < δ`, with `δ > 0`,
then their generators satisfy `‖H - K‖ ≤ C`. -/
theorem norm_sub_le_of_propagator_bound (H K : A) {C δ : ℝ} (hδ : 0 < δ)
    (hC : ∀ t : ℝ, |t| < δ → ‖propagator H t - propagator K t‖ ≤ C * |t|) :
    ‖H - K‖ ≤ C := by
  have hz : ∀ L : A, propagator L 0 = 1 := by
    intro L
    simp [propagator]
  have hC0 : 0 ≤ C := by
    have habs : |δ / 2| = δ / 2 := abs_of_pos (half_pos hδ)
    have h := (norm_nonneg _).trans (hC (δ / 2) (by rw [habs]; linarith))
    rw [habs] at h
    exact nonneg_of_mul_nonneg_left h (half_pos hδ)
  -- at time zero the difference of the propagators has derivative `-i (H - K)`
  have hd : HasDerivAt (fun t : ℝ => propagator H t - propagator K t)
      (-(I • (H - K))) 0 := by
    refine ((hasDerivAt_propagator H 0).fun_sub (hasDerivAt_propagator K 0)).congr_deriv ?_
    rw [hz, hz, mul_one, mul_one, smul_sub]
    abel
  have h := hd.le_of_lip' hC0 (by
    filter_upwards [Metric.ball_mem_nhds (0 : ℝ) hδ] with t ht
    rw [mem_ball_zero_iff, Real.norm_eq_abs] at ht
    rw [hz, hz, sub_self, sub_zero, sub_zero, Real.norm_eq_abs]
    exact hC t ht)
  rwa [norm_neg, norm_smul, Complex.norm_I, one_mul] at h

end

end PropagatorPerturbation
```

```lean
#print axioms PropagatorPerturbation.norm_heisenberg_sub_le
#print axioms PropagatorPerturbation.norm_stepEvolution_sub_le
#print axioms PropagatorPerturbation.norm_sub_le_of_propagator_bound
```

```
'PropagatorPerturbation.norm_heisenberg_sub_le' depends on axioms: [propext, Classical.choice, Quot.sound]
'PropagatorPerturbation.norm_stepEvolution_sub_le' depends on axioms: [propext, Classical.choice, Quot.sound]
'PropagatorPerturbation.norm_sub_le_of_propagator_bound' depends on axioms: [propext, Classical.choice, Quot.sound]
```
